import Mathlib

/-!
# Threshold shifts from forward and reverse transistor currents

Stress adds a threshold-voltage shift to an n-channel transistor that was uniform before. The shift varies linearly along the channel from contact A to contact B, with mean p and difference q (the value at B minus the value at A). The current is read with A as source (forward) and with B as source (reverse), at the same gate-to-source voltage and the same drain-to-source voltage v. The overdrive before stress is o, the gate-to-source voltage minus the threshold voltage. The fractional current losses are lf (forward) and lr (reverse). Their formulas are premises, taken to first order in the shift for a gradual channel with constant mobility in triode operation. In them, kk = v/(12(o − v/2)) is the weight of q relative to that of p. The quantities o, v, p and q are positive, and o ≠ v/2.
-/

open Real

namespace ThresholdShiftsFromForwardAndReverse

/-- The mean threshold shift equals the average of the forward and reverse fractional current losses, multiplied by the overdrive minus half the drain voltage. -/
theorem mean_threshold_shift_from_current_losses (o v p q kk lf lr : ℝ) (ho : 0 < o) (hv : 0 < v) (hp : 0 < p) (hq : 0 < q)
    (hne : 12 * (o - v / 2) ≠ 0) (hne1 : o - v / 2 ≠ 0) (ekk : kk = v / (12 * (o - v / 2)))
    (elf : lf = (p + q * kk) / (o - v / 2)) (elr : lr = (p - q * kk) / (o - v / 2)) :
    (o - v / 2) * (lf + lr) / 2 = p := by
  subst elr elf ekk
  grind

/-- The threshold shift at B minus that at A equals 6(o − v/2)²/v times the forward fractional current loss minus the reverse one. -/
theorem threshold_shift_difference_from_current_losses (o v p q kk lf lr : ℝ) (ho : 0 < o) (hv : 0 < v) (hp : 0 < p) (hq : 0 < q)
    (hne : 12 * (o - v / 2) ≠ 0) (hne1 : o - v / 2 ≠ 0) (ekk : kk = v / (12 * (o - v / 2)))
    (elf : lf = (p + q * kk) / (o - v / 2)) (elr : lr = (p - q * kk) / (o - v / 2)) :
    6 * (o - v / 2) ^ 2 * (lf - lr) / v = q := by
  subst elr elf ekk
  grind

end ThresholdShiftsFromForwardAndReverse
